import Mathlib

/-!
# First-order errors of a column line's resistance and capacitance from its ramp lag

A uniform RC line, open at its far end, is driven by a voltage ramp of slope z. Once settled, the driver current is w, and the lag (driven-end voltage minus local voltage) at fractional distance x is As·(x − x²/2), where As = z·Rs·Cs, with Rs the total resistance and Cs the total capacitance. The lag readings are p at the midpoint and q at the far end. The theorems take as premises the least-squares estimate As = (24p + 32q)/25 and the estimates Rs = As/w and Cs = w/z. Each lag reading has standard error g, and the current reading has standard error h. The quantities p, q, w, z, g and h are positive. Reading errors are taken as independent and propagated to first order, through partial derivatives of the estimates with respect to the readings.
-/

open Real

namespace FirstOrderErrorsOfAColumn

/-- The first-order variance of the resistance, the sum of the squares of its partial derivatives with respect to the two lags and the current, each multiplied by that reading's standard error before squaring, equals Rs²·[(8g/(5·As))² + (h/w)²]. -/
theorem resistance_first_order_variance (p q w g h As Rs : ℝ) (hp : 0 < p) (hq : 0 < q) (hw : 0 < w) (hg : 0 < g) (hh : 0 < h)
    (eAs : As = (24 * p + 32 * q) / 25) (eRs : Rs = As / w) :
    (deriv (fun p ↦ (24 * p + 32 * q) / 25 / w) p * g) ^ 2 + (deriv (fun q ↦ (24 * p + 32 * q) / 25 / w) q * g) ^ 2 + (deriv (fun w ↦ (24 * p + 32 * q) / 25 / w) w * h) ^ 2 = Rs ^ 2 * ((8 * g / (5 * As)) ^ 2 + (h / w) ^ 2) := by
  subst eRs eAs
  have hder1 : HasDerivAt (fun p ↦ (24 * p + 32 * q) / 25 / w) _ p :=
    ((((hasDerivAt_id' _).const_mul 24).add_const (32 * q)).div_const 25).div_const w
  have hder2 : HasDerivAt (fun q ↦ (24 * p + 32 * q) / 25 / w) _ q :=
    ((((hasDerivAt_id' _).const_mul 32).const_add (24 * p)).div_const 25).div_const w
  have hder3 : HasDerivAt (fun w ↦ (24 * p + 32 * q) / 25 / w) _ w :=
    (hasDerivAt_const _ ((24 * p + 32 * q) / 25)).fun_div (hasDerivAt_id' _) (by positivity)
  rw [hder1.deriv, hder2.deriv, hder3.deriv]
  field_simp
  ring

/-- The first-order covariance of resistance and capacitance due to the shared current reading, (∂Rs/∂w)·(∂Cs/∂w)·h², equals −Rs·Cs·(h/w)². -/
theorem resistance_capacitance_covariance_from_shared_current (p q w z h Cs As Rs : ℝ) (hp : 0 < p) (hq : 0 < q) (hw : 0 < w) (hz : 0 < z) (hh : 0 < h)
    (eCs : Cs = w / z) (eAs : As = (24 * p + 32 * q) / 25) (eRs : Rs = As / w) :
    deriv (fun w ↦ (24 * p + 32 * q) / 25 / w) w * deriv (fun w ↦ w / z) w * h ^ 2 = (-Rs) * Cs * (h / w) ^ 2 := by
  subst eRs eAs eCs
  have hder1 : HasDerivAt (fun w ↦ (24 * p + 32 * q) / 25 / w) _ w :=
    (hasDerivAt_const _ ((24 * p + 32 * q) / 25)).fun_div (hasDerivAt_id' _) (by positivity)
  have hder2 : HasDerivAt (fun w ↦ w / z) _ w :=
    (hasDerivAt_id' _).div_const z
  rw [hder1.deriv, hder2.deriv]
  field_simp
  ring

end FirstOrderErrorsOfAColumn
